import Mathlib

/-!
# Inversion centres and shear softening at grain boundaries

When a crystal is strained, its atoms can relax beyond the homogeneous deformation, which lowers the elastic moduli. Two simple models are considered.

In the first, an atom at coordinate q lies on a line between two neighbours at −xa and xa. These coordinates refer to the undeformed line; a homogeneous strain e1 multiplies all distances by 1 + e1. Each neighbour contributes the pair energy exp(−r²), with r the deformed distance, in reduced units.

In the second, a periodic stack of equally thick rigid slabs, parallel to the grain boundaries, is sheared. Neighbouring slabs are coupled harmonically, with shear modulus c1 inside the grains and c2 across a boundary; xf is the fraction of couplings that are boundary couplings. The affine modulus is (1 − xf)·c1 + xf·c2, and the modulus after relaxation of the slabs is 1/((1 − xf)/c1 + xf/c2).
-/

open Real

namespace InversionCentresAndShearSofteningAt

/-- For an atom between two neighbours with Gaussian pair energies, the derivative of the energy with respect to the atom's coordinate q is zero at the midpoint, whatever the strain e1. -/
theorem energy_derivative_zero_at_midpoint_under_strain (e1 xa : ℝ) (hxa : 0 < xa) :
    deriv (fun q ↦ exp (-((1 + e1) * (xa - q)) ^ 2) + exp (-((1 + e1) * (xa + q)) ^ 2)) 0 = 0 := by
  have hder : HasDerivAt (fun q ↦ exp (-((1 + e1) * (xa - q)) ^ 2) + exp (-((1 + e1) * (xa + q)) ^ 2)) _ 0 :=
    ((((hasDerivAt_id' _).const_sub xa).const_mul (1 + e1)).fun_pow 2).fun_neg.exp.fun_add ((((hasDerivAt_id' _).const_add xa).const_mul (1 + e1)).fun_pow 2).fun_neg.exp
  rw [hder.deriv]
  ring

/-- The affine shear modulus of the slab stack minus its relaxed modulus equals xf·(1 − xf)·(c1 − c2)² / (xf·c1 + (1 − xf)·c2). -/
theorem affine_sub_relaxed_shear_modulus_eq (c1 c2 xf : ℝ) (hc1 : 0 < c1) (hc2 : 0 < c2) (hxf : 0 < xf)
    (hne : (1 - xf) / c1 + xf / c2 ≠ 0) (hne1 : xf * c1 + (1 - xf) * c2 ≠ 0) :
    (1 - xf) * c1 + xf * c2 - 1 / ((1 - xf) / c1 + xf / c2) = xf * (1 - xf) * (c1 - c2) ^ 2 / (xf * c1 + (1 - xf) * c2) := by
  grind

end InversionCentresAndShearSofteningAt
